import Mathlib

/-!
# Eddy-current sensing of a conducting film: thin sheet and finite thickness

A coil with a single spatial wavenumber k, driven at angular frequency ω, faces a uniform nonmagnetic film of thickness t and conductivity σ. Displacement current is neglected. For a thin sheet, the added impedance is ΔZ = ΔR+iωΔL = CX/(1+iX), with C real and xx = X = ωμ₀σt/(2k). Thickness is inferred by equating ρ = −ωΔL/ΔR with X.

At finite thickness, ΔZ = CX/D, and the vector potential at scaled depth s = z/t, relative to the coil's own potential at the near face, is a(s) = [u·cosh(u(1−s))+κ·sinh(u(1−s))]/(D·sinh(u)). Here kk = κ = kt, uu = u with u² = κ²+2iκX, iXv stands for iX = (u²−κ²)/(2κ), and Dv = D = iX+κ+u·coth(u). Physically u is complex; the theorems take uu and iXv real. In the last theorem, kk is k itself and x is the thickness t.
-/

open Real

namespace EddyCurrentSensingOfAConducting

/-- For X > 0, the thin-sheet signals ΔR/C = X/(1+X²) and −ωΔL/C = X²/(1+X²) lie on the circle of radius 1/2 centred at (0, 1/2). -/
theorem sheet_impedance_lies_on_circle (xx : ℝ) (hxx : 0 < xx) :
    (xx / (1 + xx ^ 2)) ^ 2 + (1 / 2 - xx ^ 2 / (1 + xx ^ 2)) ^ 2 = 1 / 4 := by
  field_simp
  ring

/-- For real positive κ and u with D sinh u ≠ 0, the profile a(s) satisfies the boundary condition a′(1) = −κa(1) at the face away from the coil. -/
theorem potential_satisfies_far_face_condition (kk uu : ℝ) (hkk : 0 < kk) (huu : 0 < uu)
    (hne : ((uu ^ 2 - kk ^ 2) / (2 * kk) + kk + uu * cosh uu / sinh uu) * sinh uu ≠ 0) :
    deriv (fun s ↦ (uu * cosh (uu * (1 - s)) + kk * sinh (uu * (1 - s))) / (((uu ^ 2 - kk ^ 2) / (2 * kk) + kk + uu * cosh uu / sinh uu) * sinh uu)) 1 = (-kk) * ((uu * cosh (uu * (1 - 1)) + kk * sinh (uu * (1 - 1))) / (((uu ^ 2 - kk ^ 2) / (2 * kk) + kk + uu * cosh uu / sinh uu) * sinh uu)) := by
  have hder : HasDerivAt (fun s ↦ (uu * cosh (uu * (1 - s)) + kk * sinh (uu * (1 - s))) / (((uu ^ 2 - kk ^ 2) / (2 * kk) + kk + uu * cosh uu / sinh uu) * sinh uu)) _ 1 :=
    (((((hasDerivAt_id' _).const_sub 1).const_mul uu).cosh.const_mul uu).fun_add ((((hasDerivAt_id' _).const_sub 1).const_mul uu).sinh.const_mul kk)).div_const (((uu ^ 2 - kk ^ 2) / (2 * kk) + kk + uu * cosh uu / sinh uu) * sinh uu)
  rw [hder.deriv]
  simp
  ring

/-- For real positive κ and u with D sinh u ≠ 0, the profile a(s) satisfies the boundary condition κa(0) − a′(0) = 2κ at the face nearest the coil. -/
theorem potential_satisfies_near_face_condition (kk uu : ℝ) (hkk : 0 < kk) (huu : 0 < uu)
    (hne : ((uu ^ 2 - kk ^ 2) / (2 * kk) + kk + uu * cosh uu / sinh uu) * sinh uu ≠ 0) :
    kk * ((uu * cosh (uu * (1 - 0)) + kk * sinh (uu * (1 - 0))) / (((uu ^ 2 - kk ^ 2) / (2 * kk) + kk + uu * cosh uu / sinh uu) * sinh uu)) - deriv (fun s ↦ (uu * cosh (uu * (1 - s)) + kk * sinh (uu * (1 - s))) / (((uu ^ 2 - kk ^ 2) / (2 * kk) + kk + uu * cosh uu / sinh uu) * sinh uu)) 0 = 2 * kk := by
  have hder : HasDerivAt (fun s ↦ (uu * cosh (uu * (1 - s)) + kk * sinh (uu * (1 - s))) / (((uu ^ 2 - kk ^ 2) / (2 * kk) + kk + uu * cosh uu / sinh uu) * sinh uu)) _ 0 :=
    (((((hasDerivAt_id' _).const_sub 1).const_mul uu).cosh.const_mul uu).fun_add ((((hasDerivAt_id' _).const_sub 1).const_mul uu).sinh.const_mul kk)).div_const (((uu ^ 2 - kk ^ 2) / (2 * kk) + kk + uu * cosh uu / sinh uu) * sinh uu)
  rw [hder.deriv]
  grind

/-- Multiplying 1 + κ + κ²/3, the truncated expansion of Re D without the skin-effect term, by 1 − κ/3 gives 1 + 2κ/3, the truncated expansion of Im D/X, minus κ³/9. -/
theorem ratio_correction_factor_leaves_cubic_remainder (kk : ℝ) (hkk : 0 < kk) :
    (1 - kk / 3) * (1 + kk + kk ^ 2 / 3) = 1 + 2 * kk / 3 - kk ^ 3 / 9 := by
  ring

/-- The apparent thickness with its first correction, t − kt²/3, has derivative 1 − 2kt/3 with respect to the true thickness t. -/
theorem derivative_of_first_order_apparent_thickness (x kk : ℝ) (hx : 0 < x) (hkk : 0 < kk) :
    deriv (fun x ↦ x - kk * x ^ 2 / 3) x = 1 - 2 * kk * x / 3 := by
  have hder : HasDerivAt (fun x ↦ x - kk * x ^ 2 / 3) _ x :=
    (hasDerivAt_id' _).fun_sub ((((hasDerivAt_id' _).fun_pow 2).const_mul kk).div_const 3)
  rw [hder.deriv]
  ring

end EddyCurrentSensingOfAConducting
